import Mathlib

/-!
# Energy density just inside the surface of a Drude metal

Light of angular frequency w falls at normal incidence from vacuum on a metal that fills a half-space. The metal is a lossless Drude metal with relative permeability 1 and relative permittivity ε = b − wp²/w², where wp is the plasma frequency, defined without the background, and b is the constant background permittivity. In the time-averaged energy density, the electric part is ε₀|E|²/4 times the derivative of w·ε with respect to w, where E is the field amplitude just inside the surface.

The symbol y stands for the ratio wp²/w². For y > b the wave decays into the metal, and the total averaged energy density just inside the surface is ε₀|Eᵢ|² · 2/(1 − (b − 1)/y), where Eᵢ is the incident amplitude.
-/

open Real

namespace EnergyDensityJustInsideTheSurface

/-- The derivative of frequency times Drude permittivity, w·(b − wp²/w²), with respect to the frequency w is b + wp²/w². -/
theorem deriv_frequency_mul_drude_permittivity (w wp b : ℝ) (hw : 0 < w) (hwp : 0 < wp) (hb : 0 < b) :
    deriv (fun w ↦ w * (b - wp ^ 2 / w ^ 2)) w = b + wp ^ 2 / w ^ 2 := by
  have hder : HasDerivAt (fun w ↦ w * (b - wp ^ 2 / w ^ 2)) _ w :=
    (hasDerivAt_id' _).fun_mul (((hasDerivAt_const _ (wp ^ 2)).fun_div ((hasDerivAt_id' _).fun_pow 2) (by positivity)).const_sub b)
  rw [hder.deriv]
  field_simp
  ring

/-- The energy density in units of ε₀|Eᵢ|², 2/(1 − (b − 1)/y), has the derivative −2(b − 1)/(y − b + 1)² with respect to y at constant b. -/
theorem deriv_energy_density_at_fixed_incident_amplitude (y b : ℝ) (hy : 0 < y) (hb : 0 < b) (hne : 1 - (b - 1) / y ≠ 0)
    (hne1 : (y - b + 1) ^ 2 ≠ 0) :
    deriv (fun y ↦ 2 / (1 - (b - 1) / y)) y = (-2) * (b - 1) / (y - b + 1) ^ 2 := by
  have hder : HasDerivAt (fun y ↦ 2 / (1 - (b - 1) / y)) _ y :=
    (hasDerivAt_const _ 2).fun_div (((hasDerivAt_const _ (b - 1)).fun_div (hasDerivAt_id' _) (by positivity)).const_sub 1) hne
  rw [hder.deriv]
  field_simp
  ring

end EnergyDensityJustInsideTheSurface
